import Mathlib

/-!
# Bohr orbits of a one-electron atom with a moving nucleus

An electron (mass m, charge −e) and a nucleus (mass Ms, charge +Zs·e) obey Newton's laws with Coulomb potential energy −Ks/r at separation r. In a stationary state they circle their centre of mass with total angular momentum postulated to be n·hb, where hb is ħ and n = 1, 2, … (the theorems allow any positive real n).

The reduced mass is mus, and Ks = Zs·e²/(4πε₀) = Zs·al·hb·cs, with al the fine-structure constant and cs the speed of light. Level n has separation rs = n²·hb²/(mus·Ks), angular velocity ws = mus·Ks²/(n³·hb³) and internal energy Es = −mus·Ks²/(2n²·hb²); the theorems take these expressions as given. The electron and nucleus have orbit radii pe and pN. The Bohr radius is a₀ = hb/(m·cs·al).

The electron's position and velocity relative to the nucleus are (x, y) and (vx, vy); VX is the centre-of-mass velocity's x-component.
-/

open Real

namespace BohrOrbitsOfAOneElectron

/-- The reciprocals of the electron mass and the nuclear mass add up to the reciprocal of the reduced mass. -/
theorem inverse_masses_sum_to_inverse_reduced_mass (m Ms mus : ℝ) (hm : 0 < m) (hMs : 0 < Ms) (emus : mus = m * Ms / (m + Ms)) :
    1 / m + 1 / Ms = 1 / mus := by
  subst emus
  field_simp
  ring

/-- Along one axis, the kinetic energy of electron and nucleus equals that of the total mass moving with the centre of mass plus that of the reduced mass moving with the relative velocity. -/
theorem kinetic_energy_splits_into_centre_of_mass_and_relative (m Ms VX vx mus : ℝ) (hm : 0 < m) (hMs : 0 < Ms) (emus : mus = m * Ms / (m + Ms)) :
    m * (VX + Ms / (m + Ms) * vx) ^ 2 / 2 + Ms * (VX - m / (m + Ms) * vx) ^ 2 / 2 = (m + Ms) * VX ^ 2 / 2 + mus * vx ^ 2 / 2 := by
  subst emus
  field_simp
  ring

/-- For motion in the xy-plane, the angular momenta of electron and nucleus about their centre of mass add up to mus·(x·vy − y·vx), that of the reduced mass in the relative motion. -/
theorem total_angular_momentum_eq_reduced_mass_angular_momentum (m Ms vx vy x y mus : ℝ) (hm : 0 < m) (hMs : 0 < Ms) (emus : mus = m * Ms / (m + Ms)) :
    m * (Ms / (m + Ms)) ^ 2 * (x * vy - y * vx) + Ms * ((-m) / (m + Ms)) ^ 2 * (x * vy - y * vx) = mus * (x * vy - y * vx) := by
  subst emus
  field_simp
  ring

/-- The relative speed ws·rs in level n equals Ks/(n·hb), which contains neither mass. -/
theorem relative_speed_independent_of_masses (m Ms Ks hb n mus rs ws : ℝ) (hm : 0 < m) (hMs : 0 < Ms) (hKs : 0 < Ks) (hhb : 0 < hb)
    (hn : 0 < n) (emus : mus = m * Ms / (m + Ms)) (ers : rs = n ^ 2 * hb ^ 2 / (mus * Ks))
    (ews : ws = mus * Ks ^ 2 / (n ^ 3 * hb ^ 3)) :
    ws * rs = Ks / (n * hb) := by
  subst ews ers emus
  field_simp

/-- With Ks = Zs·al·hb·cs, the separation in level n equals n²·a₀/Zs multiplied by m/mus, the ratio of the electron mass to the reduced mass. -/
theorem separation_in_terms_of_bohr_radius (m Ms hb n cs al Zs mus : ℝ) (hm : 0 < m) (hMs : 0 < Ms) (hhb : 0 < hb) (hn : 0 < n)
    (hcs : 0 < cs) (hal : 0 < al) (hZs : 0 < Zs) (emus : mus = m * Ms / (m + Ms)) :
    n ^ 2 * hb ^ 2 / (m * Ms / (m + Ms) * (Zs * al * hb * cs)) = n ^ 2 * (hb / (m * cs * al)) * (m / mus) / Zs := by
  subst emus
  field_simp

/-- With Ks = Zs·al·hb·cs, the energy of level n equals −mus·cs²·(Zs·al)²/(2n²). -/
theorem energy_level_in_terms_of_fine_structure_constant (m Ms hb n cs al Zs mus : ℝ) (hm : 0 < m) (hMs : 0 < Ms) (hhb : 0 < hb) (hn : 0 < n)
    (hcs : 0 < cs) (hal : 0 < al) (hZs : 0 < Zs) (emus : mus = m * Ms / (m + Ms)) :
    (-(m * Ms / (m + Ms))) * (Zs * al * hb * cs) ^ 2 / (2 * n ^ 2 * hb ^ 2) = (-mus) * cs ^ 2 * (Zs * al) ^ 2 / (2 * n ^ 2) := by
  subst emus
  field_simp

/-- The electron's orbit radius about the centre of mass, the fraction Ms/(m + Ms) of the separation, equals n²·a₀/Zs whatever the nuclear mass. -/
theorem electron_orbit_radius_independent_of_nuclear_mass (m Ms hb n cs al Zs : ℝ) (hm : 0 < m) (hMs : 0 < Ms) (hhb : 0 < hb) (hn : 0 < n)
    (hcs : 0 < cs) (hal : 0 < al) (hZs : 0 < Zs) :
    Ms * (n ^ 2 * hb ^ 2 / (m * Ms / (m + Ms) * (Zs * al * hb * cs))) / (m + Ms) = n ^ 2 * (hb / (m * cs * al)) / Zs := by
  field_simp

/-- In level n, the centripetal force on the electron on its circle of radius pe equals the Coulomb attraction at the separation rs. -/
theorem electron_centripetal_force_eq_coulomb_force (m Ms Ks hb n mus rs pe ws : ℝ) (hm : 0 < m) (hMs : 0 < Ms) (hKs : 0 < Ks) (hhb : 0 < hb)
    (hn : 0 < n) (emus : mus = m * Ms / (m + Ms)) (ers : rs = n ^ 2 * hb ^ 2 / (mus * Ks))
    (epe : pe = Ms * rs / (m + Ms)) (ews : ws = mus * Ks ^ 2 / (n ^ 3 * hb ^ 3)) :
    m * ws ^ 2 * pe = Ks / rs ^ 2 := by
  subst ews epe ers emus
  field_simp

/-- In level n, the centripetal force on the nucleus on its circle of radius pN equals the Coulomb attraction at the separation rs. -/
theorem nucleus_centripetal_force_eq_coulomb_force (m Ms Ks hb n mus rs pN ws : ℝ) (hm : 0 < m) (hMs : 0 < Ms) (hKs : 0 < Ks) (hhb : 0 < hb)
    (hn : 0 < n) (emus : mus = m * Ms / (m + Ms)) (ers : rs = n ^ 2 * hb ^ 2 / (mus * Ks))
    (epN : pN = m * rs / (m + Ms)) (ews : ws = mus * Ks ^ 2 / (n ^ 3 * hb ^ 3)) :
    Ms * ws ^ 2 * pN = Ks / rs ^ 2 := by
  subst ews epN ers emus
  field_simp

/-- In level n, the orbital kinetic energies of electron and nucleus and their Coulomb potential energy add up to the level energy Es. -/
theorem kinetic_plus_coulomb_energy_eq_level_energy (m Ms Ks hb n mus Es rs pN pe ws : ℝ) (hm : 0 < m) (hMs : 0 < Ms) (hKs : 0 < Ks)
    (hhb : 0 < hb) (hn : 0 < n) (emus : mus = m * Ms / (m + Ms))
    (eEs : Es = (-mus) * Ks ^ 2 / (2 * n ^ 2 * hb ^ 2))
    (ers : rs = n ^ 2 * hb ^ 2 / (mus * Ks)) (epN : pN = m * rs / (m + Ms))
    (epe : pe = Ms * rs / (m + Ms)) (ews : ws = mus * Ks ^ 2 / (n ^ 3 * hb ^ 3)) :
    m * (ws * pe) ^ 2 / 2 + Ms * (ws * pN) ^ 2 / 2 - Ks / rs = Es := by
  subst ews epe epN ers eEs emus
  field_simp
  ring

/-- In level n, the angular momenta of electron and nucleus, both turning about the centre of mass with angular velocity ws, add up to n·hb. -/
theorem orbital_angular_momenta_sum_to_n_hbar (m Ms Ks hb n mus rs pN pe ws : ℝ) (hm : 0 < m) (hMs : 0 < Ms) (hKs : 0 < Ks)
    (hhb : 0 < hb) (hn : 0 < n) (emus : mus = m * Ms / (m + Ms))
    (ers : rs = n ^ 2 * hb ^ 2 / (mus * Ks)) (epN : pN = m * rs / (m + Ms))
    (epe : pe = Ms * rs / (m + Ms)) (ews : ws = mus * Ks ^ 2 / (n ^ 3 * hb ^ 3)) :
    (m * pe ^ 2 + Ms * pN ^ 2) * ws = n * hb := by
  subst ews epe epN ers emus
  field_simp
  ring

/-- In level n, the electron's angular momentum about the centre of mass is the fraction Ms/(m + Ms) of n·hb. -/
theorem electron_share_of_angular_momentum (m Ms Ks hb n mus rs pe ws : ℝ) (hm : 0 < m) (hMs : 0 < Ms) (hKs : 0 < Ks) (hhb : 0 < hb)
    (hn : 0 < n) (emus : mus = m * Ms / (m + Ms)) (ers : rs = n ^ 2 * hb ^ 2 / (mus * Ks))
    (epe : pe = Ms * rs / (m + Ms)) (ews : ws = mus * Ks ^ 2 / (n ^ 3 * hb ^ 3)) :
    m * pe ^ 2 * ws = Ms / (m + Ms) * n * hb := by
  subst ews epe ers emus
  field_simp

end BohrOrbitsOfAOneElectron
